import Mathlib

/-!
# Added noise of a lossy cable followed by two amplifiers

A matched cable at uniform temperature feeds two amplifiers in series. All noise sources are uncorrelated. Noise is described by spectral densities, in power per unit of frequency, which include the zero-point half quantum q = hf/2 unless stated otherwise (h is Planck's constant, f the frequency).

S0 is the density entering the cable; only in the theorem on the first amplifier's added noise is it the density entering that amplifier, without the half quantum. Th is the thermal density of a matched load at the cable temperature. The cable has power attenuation coefficient a, z is the distance from its input, and L is its ratio of input to output power. The amplifiers have power gains g1 and g2 and added noise densities t1 and t2, each referred to that amplifier's own input.
-/

open Real

namespace AddedNoiseOfALossyCable

/-- The noise density S(z) = Th + (S0 − Th)·exp(−a·z) along the cable satisfies dS/dz = −a·(S − Th), the balance of attenuation and thermal emission. -/
theorem cable_noise_profile_satisfies_transport_equation (a z S0 Th : ℝ) (ha : 0 < a) (hz : 0 < z) (hS0 : 0 < S0) (hTh : 0 < Th) :
    deriv (fun z ↦ Th + (S0 - Th) * exp ((-a) * z)) z = (-a) * (Th + (S0 - Th) * exp ((-a) * z) - Th) := by
  have hder : HasDerivAt (fun z ↦ Th + (S0 - Th) * exp ((-a) * z)) _ z :=
    (((hasDerivAt_id' _).const_mul (-a)).exp.const_mul (S0 - Th)).const_add Th
  rw [hder.deriv]
  ring

/-- Dividing the noise density after both amplifiers by the total gain g1·g2/L and subtracting the incoming density S0 gives the added noise referred to the cable input, (L − 1)·Th + L·t1 + L·t2/g1. -/
theorem added_noise_referred_to_cable_input (L S0 Th t1 t2 g1 g2 : ℝ) (hL : 0 < L) (hS0 : 0 < S0) (hTh : 0 < Th) (ht1 : 0 < t1)
    (ht2 : 0 < t2) (hg1 : 0 < g1) (hg2 : 0 < g2) :
    g2 * (g1 * (S0 / L + (1 - 1 / L) * Th + t1) + t2) * L / (g1 * g2) - S0 = (L - 1) * Th + L * t1 + L * t2 / g1 := by
  field_simp
  ring

/-- When the half quantum is left out of the densities at both the input and the output of the first amplifier, its added noise density becomes t1 + (1 − 1/g1)·q instead of t1. -/
theorem first_amplifier_added_noise_without_half_quantum (S0 t1 g1 q : ℝ) (hS0 : 0 < S0) (ht1 : 0 < t1) (hg1 : 0 < g1) (hq : 0 < q) :
    g1 * (S0 + q + t1) - q = g1 * (S0 + t1 + (1 - 1 / g1) * q) := by
  field_simp
  ring

/-- Leaving out the half quantum shifts the contributions of the cable and the two amplifiers to the added noise at the cable input. These three shifts sum to q·(1 − L/(g1·g2)). -/
theorem sum_of_half_quantum_shifts_in_added_noise (L g1 g2 q : ℝ) (hL : 0 < L) (hg1 : 0 < g1) (hg2 : 0 < g2) (hq : 0 < q) :
    (-(L - 1)) * q + L * (1 - 1 / g1) * q + L / g1 * (1 - 1 / g2) * q = q * (1 - L / (g1 * g2)) := by
  ring

end AddedNoiseOfALossyCable
